import Mathlib

/-!
# Legendre decomposition of the third-order source for a one-electron ion in a static electric field

A nonrelativistic electron, bound to a fixed point nucleus of charge Z, is in a uniform static field F (atomic units). Here r is Z times the electron–nucleus distance, x = cos θ with θ the polar angle from the field, and f = F/Z³. The Hamiltonian is Z²(h₀ + f·r·x), where h₀ = −∇²/2 − 1/r in scaled coordinates. The ground state is expanded formally as ψ₀(1 + f·g1 + f²·g2 + f³·g3 + …), with ψ₀ the 1s function and all corrections orthogonal to it. The coefficient of f² in the energy divided by Z² is e2. P2 and P3 are Legendre polynomials in x; ur and wr are the radial functions in g2 = ur + wr·P2. The third-order equation is (h₀ + 1/2)(g3·ψ₀) = (−r·x·g2 + e2·g1)ψ₀. The explicit forms of e2, g1, ur and wr enter as hypotheses.
-/

open Real

namespace LegendreDecompositionOfTheThirdOrder

/-- The function cos²θ is the sum of a spherical part 1/3 and a quadrupolar part (2/3)·P2. -/
theorem cos_sq_legendre_decomposition (x P2 : ℝ) (eP2 : P2 = (3 * x ^ 2 - 1) / 2) :
    x ^ 2 = 1 / 3 + 2 * P2 / 3 := by
  subst eP2
  ring

/-- With e2 = −9/4 and the given first- and second-order functions g1 and g2, the third-order source −r·x·g2 + e2·g1 splits into an l = 1 part proportional to cos θ and an l = 3 part proportional to P3. Their radial factors are the stated polynomials of degree five in r. -/
theorem third_order_source_legendre_decomposition (r x P3 e2 g1 P2 ur wr g2 : ℝ) (hr : 0 < r) (eP3 : P3 = (5 * x ^ 3 - 3 * x) / 2)
    (ee2 : e2 = (-9) / 4) (eg1 : g1 = (-(r + r ^ 2 / 2)) * x)
    (eP2 : P2 = (3 * x ^ 2 - 1) / 2)
    (eur : ur = (-81) / 16 + 3 * r ^ 2 / 4 + r ^ 3 / 4 + r ^ 4 / 24)
    (ewr : wr = 5 * r ^ 2 / 8 + 5 * r ^ 3 / 12 + r ^ 4 / 12) (eg2 : g2 = ur + wr * P2) :
    (-r) * x * g2 + e2 * g1 = (117 * r / 16 + 9 * r ^ 2 / 8 - r ^ 3 - 5 * r ^ 4 / 12 - 3 * r ^ 5 / 40) * x - (3 * r ^ 3 / 8 + r ^ 4 / 4 + r ^ 5 / 20) * P3 := by
  subst eg2 ewr eur eP2 eg1 ee2 eP3
  ring

end LegendreDecompositionOfTheThirdOrder
